import Mathlib

/-!
# Erosion of a finite array in polishing: the error of averaging removal rates

A long array strip of width W is polished within a solid dielectric field of removal rate R₀. The metal bears no load, dielectric removal rates are proportional to pressure (Preston's law) and constant in time, and the pad averages with the kernel exp(−|x|/l)/(2l). Pressure times averaged load-bearing fraction equals the applied pressure.

dd is the strip's metal area fraction, and ff = 1 − exp(−W/(2l)) is the strip's kernel weight at its centre. In units of R₀, the correct central rate is 1/(1 − dd·ff), with ceiling 1/(1 − ff); an infinitely wide array has rate 1/(1 − dd). Wrongly averaging local rates gives the central rate 1 + dd·ff/(1 − dd). Erosion after time t, in units of R₀t, is the rate minus 1. sg is a chosen ratio of central erosion to infinite-array erosion.
-/

open Real

namespace ErosionOfAFiniteArrayIn

/-- The wrong central rate, in units of R₀, has derivative ff with respect to the metal fraction dd at dd = 0. -/
theorem wrong_rate_slope_at_zero_density (ff : ℝ) (hff : 0 < ff) :
    deriv (fun dd ↦ 1 + dd * ff / (1 - dd)) 0 = ff := by
  have hder : HasDerivAt (fun dd ↦ 1 + dd * ff / (1 - dd)) _ 0 :=
    (((hasDerivAt_id' _).mul_const ff).fun_div ((hasDerivAt_id' _).const_sub 1) (by positivity)).const_add 1
  rw [hder.deriv]
  ring

/-- The correct central rate, in units of R₀, has derivative ff with respect to the metal fraction dd at dd = 0. -/
theorem correct_rate_slope_at_zero_density (ff : ℝ) (hff : 0 < ff) (hne : 1 - 0 * ff ≠ 0) :
    deriv (fun dd ↦ 1 / (1 - dd * ff)) 0 = ff := by
  have hder : HasDerivAt (fun dd ↦ 1 / (1 - dd * ff)) _ 0 :=
    (hasDerivAt_const _ 1).fun_div (((hasDerivAt_id' _).mul_const ff).const_sub 1) (by positivity)
  rw [hder.deriv]
  ring

/-- At the metal fraction 1/(2 − ff), the wrong central rate equals the ceiling 1/(1 − ff). -/
theorem wrong_rate_equals_ceiling_at_threshold_density (ff : ℝ) (hff : 0 < ff) (hne : 1 - 1 / (2 - ff) ≠ 0) (hne1 : 2 - ff ≠ 0)
    (hne2 : 1 - ff ≠ 0) :
    1 + 1 / (2 - ff) * ff / (1 - 1 / (2 - ff)) = 1 / (1 - ff) := by
  grind

/-- The pressure required by the wrong rate, (1 − dd + dd·ff)/(1 − dd) in units of the applied pressure, times the averaged load-bearing fraction 1 − dd·ff equals 1 + dd²·ff·(1 − ff)/(1 − dd). -/
theorem load_implied_by_wrong_rate (dd ff : ℝ) (hdd : 0 < dd) (hff : 0 < ff) (hne : 1 - dd ≠ 0) :
    (1 - dd + dd * ff) * (1 - dd * ff) / (1 - dd) = 1 + dd ^ 2 * ff * (1 - ff) / (1 - dd) := by
  field_simp
  ring

/-- Weighting the strip's local rate 1/(1 − dd) by its share ff·(1 − dd)/(1 − dd·ff) of the load-bearing area, and the field's rate 1 by the remaining share, gives the correct central rate. -/
theorem load_bearing_weighted_average_gives_correct_rate (dd ff : ℝ) (hdd : 0 < dd) (hff : 0 < ff) (hne : 1 - dd ≠ 0) (hne1 : 1 - dd * ff ≠ 0) :
    ff * (1 - dd) / (1 - dd * ff) / (1 - dd) + (1 - ff * (1 - dd) / (1 - dd * ff)) = 1 / (1 - dd * ff) := by
  grind

/-- The correct central erosion divided by the erosion of an infinitely wide array equals ff·(1 − dd)/(1 − dd·ff), the strip's share of the load-bearing area. -/
theorem erosion_fraction_equals_load_bearing_share (dd ff : ℝ) (hdd : 0 < dd) (hff : 0 < ff) (hne : 1 / (1 - dd) - 1 ≠ 0)
    (hne1 : 1 - dd * ff ≠ 0) (hne2 : 1 - dd ≠ 0) :
    (1 / (1 - dd * ff) - 1) / (1 / (1 - dd) - 1) = ff * (1 - dd) / (1 - dd * ff) := by
  grind

/-- With the strip weight ff = sg/(1 − dd + dd·sg), the ratio of central erosion to infinite-array erosion equals sg. -/
theorem strip_weight_for_chosen_erosion_fraction (dd sg : ℝ) (hdd : 0 < dd) (hsg : 0 < sg) (hne : 1 - dd * (sg / (1 - dd + dd * sg)) ≠ 0)
    (hne1 : 1 - dd + dd * sg ≠ 0) :
    sg / (1 - dd + dd * sg) * (1 - dd) / (1 - dd * (sg / (1 - dd + dd * sg))) = sg := by
  grind

/-- With the strip weight ff = sg/(1 − dd + dd·sg), the quantity 1/(1 − ff), which is exp(W/(2l)), equals 1 + sg/((1 − dd)·(1 − sg)). -/
theorem width_exponential_for_chosen_erosion_fraction (dd sg : ℝ) (hdd : 0 < dd) (hsg : 0 < sg) (hne : 1 - sg / (1 - dd + dd * sg) ≠ 0)
    (hne1 : 1 - dd + dd * sg ≠ 0) (hne2 : (1 - dd) * (1 - sg) ≠ 0) :
    1 / (1 - sg / (1 - dd + dd * sg)) = 1 + sg / ((1 - dd) * (1 - sg)) := by
  grind

/-- The ratio of the wrong to the correct central rate, written as the wrong rate times 1 − dd·ff, equals 1 + dd²·ff·(1 − ff)/(1 − dd). -/
theorem wrong_to_correct_rate_ratio (dd ff : ℝ) (hdd : 0 < dd) (hff : 0 < ff) (hne : 1 - dd ≠ 0) :
    (1 + dd * ff / (1 - dd)) * (1 - dd * ff) = 1 + dd ^ 2 * ff * (1 - ff) / (1 - dd) := by
  field_simp
  ring

/-- The ratio of the wrong to the correct central erosion equals (1 − dd·ff)/(1 − dd). -/
theorem wrong_to_correct_erosion_ratio (dd ff : ℝ) (hdd : 0 < dd) (hff : 0 < ff) (hne : 1 / (1 - dd * ff) - 1 ≠ 0)
    (hne1 : 1 - dd ≠ 0) (hne2 : 1 - dd * ff ≠ 0) :
    dd * ff / (1 - dd) / (1 / (1 - dd * ff) - 1) = (1 - dd * ff) / (1 - dd) := by
  field_simp
  ring

/-- At the strip weight ff = 1/2, the ratio of the wrong to the correct central rate equals 1 + dd²/(4·(1 − dd)). -/
theorem rate_ratio_at_half_strip_weight (dd : ℝ) (hdd : 0 < dd) (hne : 1 - dd ≠ 0) (hne1 : 4 * (1 - dd) ≠ 0) :
    (1 + dd * (1 / 2) / (1 - dd)) * (1 - dd * (1 / 2)) = 1 + dd ^ 2 / (4 * (1 - dd)) := by
  field_simp
  ring

/-- At fixed metal fraction, the ratio of the wrong to the correct central erosion has derivative −dd/(1 − dd) with respect to the strip weight ff. -/
theorem erosion_ratio_slope_in_strip_weight (dd ff : ℝ) (hdd : 0 < dd) (hff : 0 < ff) (hne : 1 - dd ≠ 0) :
    deriv (fun ff ↦ (1 - dd * ff) / (1 - dd)) ff = (-dd) / (1 - dd) := by
  have hder : HasDerivAt (fun ff ↦ (1 - dd * ff) / (1 - dd)) _ ff :=
    (((hasDerivAt_id' _).const_mul dd).const_sub 1).div_const (1 - dd)
  rw [hder.deriv]
  ring

end ErosionOfAFiniteArrayIn
